import Mathlib

/-!
# Thermal conductivity of a film with insulating spherical pores

A solid of conductivity ks obeys Fourier's law and contains insulating spherical pores of volume fraction P; heat flow is steady. The film's relative conductivity k/ks is 1−P in a wrong shortcut, symm = 1−3P/2 in the symmetric Bruggeman model (P ≤ 2/3), and incr = (1−P)^(3/2) for incremental pore addition. The Hashin–Shtrikman upper bound on k/ks for isotropic mixtures, taken as given, is bound = 2(1−P)/(2+P).

Both models start from one sphere of radius a and conductivity kin in a medium of conductivity kmed, with temperature drop G per unit length far away. At distance r from the centre and angle th from the flow direction, the temperature relative to the centre is taken as −A·G·r·cos(th) inside and −G·(r−b·a³/r²)·cos(th) outside. Here A = 3·kmed/(kin+2·kmed) is the ratio of inner to distant gradient, and b = (kin−kmed)/(kin+2·kmed).
-/

open Real

namespace ThermalConductivityOfAFilmWith

/-- For positive porosity P, the expression 1 + P/(−1 + (1 − P)/3) equals the Hashin–Shtrikman upper bound 2(1 − P)/(2 + P). -/
theorem hashin_shtrikman_bound_equivalent_form (P bound : ℝ) (hP : 0 < P) (hne : (-1) + (1 - P) / 3 ≠ 0)
    (ebound : bound = 2 * (1 - P) / (2 + P)) :
    1 + P / ((-1) + (1 - P) / 3) = bound := by
  subst ebound
  grind

/-- For positive porosity P and a nonzero bound, the shortcut value 1 − P divided by the Hashin–Shtrikman upper bound is 1 + P/2. -/
theorem shortcut_to_bound_ratio (P bound : ℝ) (hP : 0 < P) (hne : bound ≠ 0) (ebound : bound = 2 * (1 - P) / (2 + P)) :
    (1 - P) / bound = 1 + P / 2 := by
  subst ebound
  grind

/-- With the given coefficients A and b written out, the outer and inner temperature expressions agree at the sphere's surface r = a. -/
theorem temperature_continuous_at_sphere_surface (a G kin kmed th : ℝ) (ha : 0 < a) (hG : 0 < G) (hkin : 0 < kin) (hkmed : 0 < kmed)
    (hth : 0 < th) :
    (-G) * (a - (kin - kmed) / (kin + 2 * kmed) * a ^ 3 / a ^ 2) * cos th = (-(3 * kmed / (kin + 2 * kmed))) * G * a * cos th := by
  field_simp
  ring

/-- For positive conductivities, the coefficients A and b satisfy A = 1 − b, the condition for continuity of temperature at the sphere's surface. -/
theorem coefficients_satisfy_temperature_continuity (kin kmed A b : ℝ) (hkin : 0 < kin) (hkmed : 0 < kmed)
    (eA : A = 3 * kmed / (kin + 2 * kmed)) (eb : b = (kin - kmed) / (kin + 2 * kmed)) :
    A = 1 - b := by
  subst eb eA
  field_simp
  ring

/-- For positive conductivities, the coefficients A and b satisfy kin·A = kmed·(1 + 2b), the condition for continuity of normal heat flux at the sphere's surface. -/
theorem coefficients_satisfy_normal_flux_continuity (kin kmed A b : ℝ) (hkin : 0 < kin) (hkmed : 0 < kmed)
    (eA : A = 3 * kmed / (kin + 2 * kmed)) (eb : b = (kin - kmed) / (kin + 2 * kmed)) :
    kin * A = kmed * (1 + 2 * b) := by
  subst eb eA
  field_simp
  ring

/-- The relative conductivity symm = 1 − 3P/2 satisfies the symmetric Bruggeman equation 3·symm·(1 − P)/(1 + 2·symm) + 3P/2 = 1, provided P is positive and the denominator is nonzero. -/
theorem linear_law_solves_symmetric_bruggeman_equation (P symm : ℝ) (hP : 0 < P) (hne : 1 + 2 * symm ≠ 0) (esymm : symm = 1 - 3 * P / 2) :
    3 * symm * (1 - P) / (1 + 2 * symm) + 3 * P / 2 = 1 := by
  subst esymm
  grind

/-- For 0 < P < 1, the derivative of incr = (1 − P)^(3/2) with respect to P, divided by incr, equals −(3/2)/(1 − P). This is the differential equation of incremental pore addition. -/
theorem three_halves_power_solves_incremental_equation (P incr : ℝ) (hP : 0 < P) (hne : incr ≠ 0) (hne1 : 1 - P ≠ 0)
    (eincr : incr = (√(1 - P)) ^ 3) :
    deriv (fun P ↦ (√(1 - P)) ^ 3) P / incr = (-(3 / 2)) / (1 - P) := by
  subst eincr
  have hder : HasDerivAt (fun P ↦ (√(1 - P)) ^ 3) _ P :=
    (((hasDerivAt_id' _).const_sub 1).sqrt hne1).fun_pow 3
  rw [hder.deriv]
  grind

end ThermalConductivityOfAFilmWith
